import Mathlib

/-!
# The exponent equation for the corner of a film edge on a rigid base

A homogeneous, isotropic, linearly elastic film is bonded to a rigid base and ends in a traction-free vertical edge, which meets the base in a sharp right-angled corner. The film is in plane strain, with small strains and no body forces. Near the corner the displacement varies as r^s and the stress as r^(s−1), where r is the distance from the corner and s is the displacement exponent, here real. The constant k = 3 − 4ν is set by the film's Poisson's ratio ν; for 0 < ν < 1/2 it lies between 1 and 3. A nonzero field of this form satisfies the conditions on the bond and the free edge when D(s) = 0, where D(s) = k² + 1 + 2k cos(πs) − 4s². The theorems give two calculation steps used to locate the root of D in 0 < s < 1.
-/

open Real

namespace TheExponentEquationForTheCorner

/-- For s > 0 and k > 0, the derivative of D(s) = k² + 1 + 2k cos(πs) − 4s² with respect to the exponent s, at fixed k, is −2πk sin(πs) − 8s. -/
theorem derivative_of_corner_exponent_function (s k : ℝ) (hs : 0 < s) (hk : 0 < k) :
    deriv (fun s ↦ k ^ 2 + 1 + 2 * k * cos (π * s) - 4 * s ^ 2) s = (-2) * π * k * sin (π * s) - 8 * s := by
  have hder : HasDerivAt (fun s ↦ k ^ 2 + 1 + 2 * k * cos (π * s) - 4 * s ^ 2) _ s :=
    ((((hasDerivAt_id' _).const_mul π).cos.const_mul (2 * k)).const_add (k ^ 2 + 1)).fun_sub (((hasDerivAt_id' _).fun_pow 2).const_mul 4)
  rw [hder.deriv]
  ring

/-- For k > 0, the value of D at the exponent s = 1 is (k − 3)(k + 1). -/
theorem corner_exponent_function_at_one (k : ℝ) (hk : 0 < k) :
    k ^ 2 + 1 + 2 * k * cos (π * 1) - 4 * 1 ^ 2 = (k - 3) * (k + 1) := by
  simp
  ring

end TheExponentEquationForTheCorner
